import Mathlib

/-!
# Tan contact: structure factor and dimer energy

Fermionic atoms of mass m in two equally populated spin states interact only between unlike spins, with zero range and s-wave scattering length a > 0. The contact C is the coefficient of the large-k tail C/k⁴ of each spin's momentum distribution, which is normalised by ∫ d³k/(2π)³ n(k) = N/2 for N atoms in total. The opposite-spin structure factor at wave number q is (2/N)⟨ρ↑(q) ρ↓(−q)⟩, where ρ↑ and ρ↓ are the Fourier components of the spin densities.

For a dimer at rest, kap = 1/a is the decay constant in the relative wave function e^(−kap·r)/r, and Cd = 8π/a is the contact of one dimer. Dimer energies are in units of ħ²/m, so the binding gives the energy −kap² = −1/a².
-/

open Real

namespace TanContactStructureFactorAndDimer

/-- The Fourier transforms 2π²/q of 1/r² and −8π/(aq²) of −2/(ar), added and multiplied by 2/(16π²), give (1/(4q))(1 − 4/(πaq)). This is the factor multiplying C/N in the first two large-q terms of the opposite-spin structure factor. -/
theorem structure_factor_two_term_coefficient (a q : ℝ) (ha : 0 < a) (hq : 0 < q) :
    2 / (16 * π ^ 2) * (2 * π ^ 2 / q - 8 * π / (a * q ^ 2)) = 1 / (4 * q) * (1 - 4 / (π * a * q)) := by
  field_simp
  ring

/-- The derivative of the dimer energy −kap² with respect to −kap, that is −1/a, equals the dimer contact 8π/a divided by 4π. -/
theorem dimer_adiabatic_relation (kap : ℝ) (hkap : 0 < kap) :
    -deriv (fun kap ↦ -kap ^ 2) kap = 8 * π / (1 / kap) / (4 * π) := by
  have hder : HasDerivAt (fun kap ↦ -kap ^ 2) _ kap :=
    ((hasDerivAt_id' _).fun_pow 2).fun_neg
  rw [hder.deriv]
  field_simp
  ring

/-- For the dimer contact Cd = 8π/a, a subtracted kinetic part of −3/a² and the contact part Cd/(4πa) add up to the dimer energy −1/a². -/
theorem dimer_energy_from_kinetic_and_contact_parts (a Cd : ℝ) (ha : 0 < a) (eCd : Cd = 8 * π / a) :
    (-3) / a ^ 2 + Cd / (4 * π * a) = (-1) / a ^ 2 := by
  subst eCd
  field_simp
  ring

end TanContactStructureFactorAndDimer
